import Mathlib

/-!
# Electrostatic activation energy at constant density and inverse compressibility in a van der Waals model solvent

Two ions react in a model solvent with critical temperature T_c, pressure p_c and density ρ_c. Here t = T/T_c is the reduced temperature and y = ρ/ρ_c the reduced density. The solvent is assumed to obey the van der Waals equation p/p_c = 8ty/(3 − y) − 3y² and to have the relative permittivity ε = 1 + g·y/t, with a constant g > 0. Its isothermal compressibility κ satisfies 1/(p_c·κ) = y·∂(p/p_c)/∂y at fixed t.

The reactants and the transition state are treated as rigid charged shells in a uniform dielectric at infinite dilution. The electrostatic part of the molar Gibbs energy of activation is then B/ε, where the constant B is the molar work of charging in vacuum of the transition state minus that of the reactants. In transition-state theory this part contributes −t²·∂[B/(εt)]/∂t, at fixed y, to the activation energy at constant density.
-/

open Real

namespace ElectrostaticActivationEnergyAtConstantDensity

/-- For positive B, g, y and t, with ε = 1 + g·y/t, the electrostatic part of the activation energy at constant density, −t²·∂[B/(εt)]/∂t, equals B/ε². -/
theorem electrostatic_activation_energy_at_constant_density (B g y t : ℝ) (hB : 0 < B) (hg : 0 < g) (hy : 0 < y) (ht : 0 < t) :
    (-t ^ 2) * deriv (fun t ↦ B / ((1 + g * y / t) * t)) t = B / (1 + g * y / t) ^ 2 := by
  have hder : HasDerivAt (fun t ↦ B / ((1 + g * y / t) * t)) _ t :=
    (hasDerivAt_const _ B).fun_div ((((hasDerivAt_const _ (g * y)).fun_div (hasDerivAt_id' _) (by positivity)).const_add 1).fun_mul (hasDerivAt_id' _)) (by positivity)
  rw [hder.deriv]
  field_simp
  ring

/-- For positive t and y with y ≠ 3, the reduced inverse compressibility of the van der Waals fluid, y·∂(p/p_c)/∂y at fixed t, equals 6y[4(t − 1) + (y − 1)²(4 − y)]/(3 − y)². -/
theorem van_der_waals_reduced_inverse_compressibility (y t : ℝ) (hy : 0 < y) (ht : 0 < t) (hne : 3 - y ≠ 0) (hne1 : (3 - y) ^ 2 ≠ 0) :
    y * deriv (fun y ↦ 8 * t * y / (3 - y) - 3 * y ^ 2) y = 6 * y * (4 * (t - 1) + (y - 1) ^ 2 * (4 - y)) / (3 - y) ^ 2 := by
  have hder : HasDerivAt (fun y ↦ 8 * t * y / (3 - y) - 3 * y ^ 2) _ y :=
    (((hasDerivAt_id' _).const_mul (8 * t)).fun_div ((hasDerivAt_id' _).const_sub 3) hne).fun_sub (((hasDerivAt_id' _).fun_pow 2).const_mul 3)
  rw [hder.deriv]
  field_simp
  ring

end ElectrostaticActivationEnergyAtConstantDensity
